import Mathlib

/-!
# Methyl site blocking and the steady growth rate of GaAs from trimethylgallium

Trimethylgallium strikes a GaAs surface with flux Jq. Of Nq equivalent sites per area, a fraction θ is blocked by methyl groups. Molecules stick with probability sq on free sites only, each leaving on average mq blocking methyls, which desorb with first-order rate constant kq and never return. All adsorbed gallium is incorporated, so the growth rate is r = sq·Jq·(1−θ), and Nq·dθ/dt = mq·r − kq·Nq·θ.

The theorems take as given the dimensionless flux XX = mq·sq·Jq/(kq·Nq), the steady coverage TH = XX/(1+XX) and the steady growth rate RR = sq·Jq/(1+XX), in gallium atoms per area and time. With kq = nuq·exp(−Eq·bq), where nuq is the prefactor, Eq the desorption barrier and bq = 1/(k_B·T), the steady rate is written Rb; the other parameters are independent of temperature T. With Lq = ln(nuq·Nq/(mq·sq·Jq)), Eq/Lq is Boltzmann's constant k_B times the crossover temperature, where XX = 1.
-/

open Real

namespace MethylSiteBlockingAndTheSteady

/-- At the coverage TH, methyl groups are delivered to the surface at the same rate as they desorb. -/
theorem steady_coverage_balances_methyl_delivery_and_desorption (kq Nq mq sq Jq XX TH : ℝ) (hkq : 0 < kq) (hNq : 0 < Nq) (hmq : 0 < mq) (hsq : 0 < sq)
    (hJq : 0 < Jq) (eXX : XX = mq * sq * Jq / (kq * Nq)) (eTH : TH = XX / (1 + XX)) :
    mq * sq * Jq * (1 - TH) = kq * Nq * TH := by
  subst eTH eXX
  field_simp
  ring

/-- The rate sq·Jq·(1 − TH) at which molecules stick on the free sites at steady coverage equals the steady growth rate RR. -/
theorem steady_rate_eq_sticking_rate_on_free_sites (kq Nq mq sq Jq XX RR TH : ℝ) (hkq : 0 < kq) (hNq : 0 < Nq) (hmq : 0 < mq) (hsq : 0 < sq)
    (hJq : 0 < Jq) (eXX : XX = mq * sq * Jq / (kq * Nq)) (eRR : RR = sq * Jq / (1 + XX))
    (eTH : TH = XX / (1 + XX)) :
    sq * Jq * (1 - TH) = RR := by
  subst eTH eRR eXX
  field_simp
  ring

/-- The steady growth rate equals the desorption-limited ceiling kq·Nq/mq times the steady methyl coverage. -/
theorem steady_rate_eq_ceiling_mul_coverage (kq Nq mq sq Jq XX RR TH : ℝ) (hkq : 0 < kq) (hNq : 0 < Nq) (hmq : 0 < mq) (hsq : 0 < sq)
    (hJq : 0 < Jq) (eXX : XX = mq * sq * Jq / (kq * Nq)) (eRR : RR = sq * Jq / (1 + XX))
    (eTH : TH = XX / (1 + XX)) :
    RR = kq * Nq / mq * TH := by
  subst eTH eRR eXX
  field_simp

/-- At the crossover flux kq·Nq/(mq·sq), the steady growth rate is kq·Nq/(2·mq), half the ceiling. -/
theorem steady_rate_at_crossover_flux_eq_half_ceiling (kq Nq mq sq : ℝ) (hkq : 0 < kq) (hNq : 0 < Nq) (hmq : 0 < mq) (hsq : 0 < sq) :
    sq * (kq * Nq / (mq * sq)) / (1 + mq * sq * (kq * Nq / (mq * sq)) / (kq * Nq)) = kq * Nq / (2 * mq) := by
  field_simp
  ring

/-- The reaction order in flux, the logarithmic derivative of the steady growth rate with respect to Jq, equals the fraction of free sites, 1 − TH. -/
theorem reaction_order_in_flux_eq_free_fraction (kq Nq mq sq Jq XX RR TH : ℝ) (hkq : 0 < kq) (hNq : 0 < Nq) (hmq : 0 < mq) (hsq : 0 < sq)
    (hJq : 0 < Jq) (eXX : XX = mq * sq * Jq / (kq * Nq)) (eRR : RR = sq * Jq / (1 + XX))
    (eTH : TH = XX / (1 + XX)) :
    Jq * deriv (fun Jq ↦ sq * Jq / (1 + mq * sq * Jq / (kq * Nq))) Jq / RR = 1 - TH := by
  subst eTH eRR eXX
  have hder : HasDerivAt (fun Jq ↦ sq * Jq / (1 + mq * sq * Jq / (kq * Nq))) _ Jq :=
    ((hasDerivAt_id' _).const_mul sq).fun_div ((((hasDerivAt_id' _).const_mul (mq * sq)).div_const (kq * Nq)).const_add 1) (by positivity)
  rw [hder.deriv]
  field_simp

/-- The logarithmic derivative of the steady growth rate with respect to the sticking probability, ∂ln RR/∂ln sq, equals the fraction of free sites, 1 − TH. -/
theorem order_in_sticking_probability_eq_free_fraction (kq Nq mq sq Jq XX RR TH : ℝ) (hkq : 0 < kq) (hNq : 0 < Nq) (hmq : 0 < mq) (hsq : 0 < sq)
    (hJq : 0 < Jq) (eXX : XX = mq * sq * Jq / (kq * Nq)) (eRR : RR = sq * Jq / (1 + XX))
    (eTH : TH = XX / (1 + XX)) :
    sq * deriv (fun sq ↦ sq * Jq / (1 + mq * sq * Jq / (kq * Nq))) sq / RR = 1 - TH := by
  subst eTH eRR eXX
  have hder : HasDerivAt (fun sq ↦ sq * Jq / (1 + mq * sq * Jq / (kq * Nq))) _ sq :=
    ((hasDerivAt_id' _).mul_const Jq).fun_div (((((hasDerivAt_id' _).const_mul mq).mul_const Jq).div_const (kq * Nq)).const_add 1) (by positivity)
  rw [hder.deriv]
  field_simp

/-- The logarithmic derivative of the steady growth rate with respect to the methyl desorption rate constant, ∂ln RR/∂ln kq, equals the steady coverage. -/
theorem order_in_desorption_constant_eq_coverage (kq Nq mq sq Jq XX RR TH : ℝ) (hkq : 0 < kq) (hNq : 0 < Nq) (hmq : 0 < mq) (hsq : 0 < sq)
    (hJq : 0 < Jq) (eXX : XX = mq * sq * Jq / (kq * Nq)) (eRR : RR = sq * Jq / (1 + XX))
    (eTH : TH = XX / (1 + XX)) :
    kq * deriv (fun kq ↦ sq * Jq / (1 + mq * sq * Jq / (kq * Nq))) kq / RR = TH := by
  subst eTH eRR eXX
  have hder : HasDerivAt (fun kq ↦ sq * Jq / (1 + mq * sq * Jq / (kq * Nq))) _ kq :=
    (hasDerivAt_const _ (sq * Jq)).fun_div (((hasDerivAt_const _ (mq * sq * Jq)).fun_div ((hasDerivAt_id' _).mul_const Nq) (by positivity)).const_add 1) (by positivity)
  rw [hder.deriv]
  field_simp
  ring

/-- The logarithmic derivative of the steady growth rate with respect to the site density, ∂ln RR/∂ln Nq, equals the steady coverage. -/
theorem order_in_site_density_eq_coverage (kq Nq mq sq Jq XX RR TH : ℝ) (hkq : 0 < kq) (hNq : 0 < Nq) (hmq : 0 < mq) (hsq : 0 < sq)
    (hJq : 0 < Jq) (eXX : XX = mq * sq * Jq / (kq * Nq)) (eRR : RR = sq * Jq / (1 + XX))
    (eTH : TH = XX / (1 + XX)) :
    Nq * deriv (fun Nq ↦ sq * Jq / (1 + mq * sq * Jq / (kq * Nq))) Nq / RR = TH := by
  subst eTH eRR eXX
  have hder : HasDerivAt (fun Nq ↦ sq * Jq / (1 + mq * sq * Jq / (kq * Nq))) _ Nq :=
    (hasDerivAt_const _ (sq * Jq)).fun_div (((hasDerivAt_const _ (mq * sq * Jq)).fun_div ((hasDerivAt_id' _).const_mul kq) (by positivity)).const_add 1) (by positivity)
  rw [hder.deriv]
  field_simp
  ring

/-- The logarithmic derivative of the steady growth rate with respect to the number of blocking methyls per molecule, ∂ln RR/∂ln mq, equals minus the steady coverage. -/
theorem order_in_methyls_per_molecule_eq_neg_coverage (kq Nq mq sq Jq XX RR TH : ℝ) (hkq : 0 < kq) (hNq : 0 < Nq) (hmq : 0 < mq) (hsq : 0 < sq)
    (hJq : 0 < Jq) (eXX : XX = mq * sq * Jq / (kq * Nq)) (eRR : RR = sq * Jq / (1 + XX))
    (eTH : TH = XX / (1 + XX)) :
    mq * deriv (fun mq ↦ sq * Jq / (1 + mq * sq * Jq / (kq * Nq))) mq / RR = -TH := by
  subst eTH eRR eXX
  have hder : HasDerivAt (fun mq ↦ sq * Jq / (1 + mq * sq * Jq / (kq * Nq))) _ mq :=
    (hasDerivAt_const _ (sq * Jq)).fun_div (((((hasDerivAt_id' _).mul_const sq).mul_const Jq).div_const (kq * Nq)).const_add 1) (by positivity)
  rw [hder.deriv]
  field_simp
  ring

/-- The reciprocal of the steady growth rate is a straight-line function of 1/Jq, with slope 1/sq and intercept mq/(kq·Nq). -/
theorem reciprocal_rate_linear_in_reciprocal_flux (kq Nq mq sq Jq XX RR : ℝ) (hkq : 0 < kq) (hNq : 0 < Nq) (hmq : 0 < mq) (hsq : 0 < sq)
    (hJq : 0 < Jq) (eXX : XX = mq * sq * Jq / (kq * Nq)) (eRR : RR = sq * Jq / (1 + XX)) :
    1 / RR = 1 / (sq * Jq) + mq / (kq * Nq) := by
  subst eRR eXX
  field_simp

/-- With an Arrhenius rate constant for methyl desorption, the apparent activation energy of steady growth, −∂ln Rb/∂bq, equals the barrier Eq times the steady coverage. -/
theorem apparent_activation_energy_eq_barrier_mul_coverage (Nq mq sq Jq nuq Eq bq Rb : ℝ) (hNq : 0 < Nq) (hmq : 0 < mq) (hsq : 0 < sq)
    (hJq : 0 < Jq) (hnuq : 0 < nuq) (hEq : 0 < Eq) (hbq : 0 < bq)
    (eRb : Rb = sq * Jq / (1 + mq * sq * Jq / (nuq * exp ((-Eq) * bq) * Nq))) :
    (-deriv (fun bq ↦ sq * Jq / (1 + mq * sq * Jq / (nuq * exp ((-Eq) * bq) * Nq))) bq) / Rb = Eq * (mq * sq * Jq / (nuq * exp ((-Eq) * bq) * Nq) / (1 + mq * sq * Jq / (nuq * exp ((-Eq) * bq) * Nq))) := by
  subst eRb
  have hder : HasDerivAt (fun bq ↦ sq * Jq / (1 + mq * sq * Jq / (nuq * exp ((-Eq) * bq) * Nq))) _ bq :=
    (hasDerivAt_const _ (sq * Jq)).fun_div (((hasDerivAt_const _ (mq * sq * Jq)).fun_div ((((hasDerivAt_id' _).const_mul (-Eq)).exp.const_mul nuq).mul_const Nq) (by positivity)).const_add 1) (by positivity)
  rw [hder.deriv]
  field_simp
  ring

/-- For Lq ≠ 0, the logarithmic derivative of Eq/Lq, which is k_B times the crossover temperature, with respect to the flux equals 1/Lq. -/
theorem log_derivative_of_crossover_temperature_in_flux (Nq mq sq Jq nuq Eq Lq : ℝ) (hNq : 0 < Nq) (hmq : 0 < mq) (hsq : 0 < sq) (hJq : 0 < Jq)
    (hnuq : 0 < nuq) (hEq : 0 < Eq) (hne : Eq / Lq ≠ 0)
    (hne1 : log (nuq * Nq / (mq * sq * Jq)) ≠ 0) (hne2 : Lq ≠ 0)
    (eLq : Lq = log (nuq * Nq / (mq * sq * Jq))) :
    Jq * deriv (fun Jq ↦ Eq / log (nuq * Nq / (mq * sq * Jq))) Jq / (Eq / Lq) = 1 / Lq := by
  subst eLq
  have hder : HasDerivAt (fun Jq ↦ Eq / log (nuq * Nq / (mq * sq * Jq))) _ Jq :=
    (hasDerivAt_const _ Eq).fun_div (((hasDerivAt_const _ (nuq * Nq)).fun_div ((hasDerivAt_id' _).const_mul (mq * sq)) (by positivity)).log (by positivity)) hne1
  rw [hder.deriv]
  field_simp
  ring

end MethylSiteBlockingAndTheSteady
